import Mathlib

/-!
# On-Shell Fan Self-Energy and the Error of Its Adiabatic Form

Electrons couple linearly to harmonic phonon modes, and the Fan self-energy of a state p is taken to second order in the coupling and evaluated at the energy ε_p of that state. One phonon mode and one intermediate state m, lying below p, contribute the squared coupling times a bracket B. In B, Ds = ε_p − ε_m is the electronic energy difference, ws = ħω the phonon energy, ns the mean phonon number of the mode and fs the mean electron occupation of m. The adiabatic form of the bracket is B_ad = (2·ns + 1)/Ds, and its relative error is (B_ad − B)/B. This error is expressed through the energy ratio rs = ħω/(ε_p − ε_m) and the occupation factor ss = (1 − 2f)/(2n + 1), where f and n are the same occupations as fs and ns.
-/

open Real

namespace OnShellFanSelfEnergyAnd

/-- The two terms of the on-shell Fan bracket, with energy denominators Ds − ws and Ds + ws, add up to a single fraction over Ds² − ws². In its numerator, Ds is weighted by 2·ns + 1 and the phonon energy ws by 1 − 2·fs. -/
theorem fan_bracket_over_common_denominator (Ds ws ns fs : ℝ) (hDs : 0 < Ds) (hws : 0 < ws) (hns : 0 < ns) (hfs : 0 < fs)
    (hne : Ds - ws ≠ 0) (hne1 : Ds ^ 2 - ws ^ 2 ≠ 0) :
    (ns + 1 - fs) / (Ds - ws) + (ns + fs) / (Ds + ws) = ((2 * ns + 1) * Ds + (1 - 2 * fs) * ws) / (Ds ^ 2 - ws ^ 2) := by
  field_simp
  ring

/-- The relative error of the adiabatic form, written as (1 − rs²)/(1 + ss·rs) − 1, equals −rs·(rs + ss)/(1 + ss·rs). -/
theorem adiabatic_relative_error_factored (rs ss : ℝ) (hrs : 0 < rs) (hss : 0 < ss) :
    (1 - rs ^ 2) / (1 + ss * rs) - 1 = (-rs) * (rs + ss) / (1 + ss * rs) := by
  field_simp
  ring

/-- For the energy ratio rs and the occupation factor ss, the square of 1 + ss·rs minus the square of rs + ss equals (1 − rs²)·(1 − ss²). -/
theorem energy_ratio_occupation_factor_identity (rs ss : ℝ) (hrs : 0 < rs) (hss : 0 < ss) :
    (1 + ss * rs) ^ 2 - (rs + ss) ^ 2 = (1 - rs ^ 2) * (1 - ss ^ 2) := by
  ring

end OnShellFanSelfEnergyAnd
